import Mathlib

/-!
# Lagrange–Newton search for a conical-intersection seam in a Jahn–Teller trimer

A model Jahn–Teller trimer has distortion z = ρ·exp(ip), force constant K, and linear and quadratic couplings F and G, all positive, with G < K. The scaled distortion is w = zG/F, with modulus r and angle p. The following formulas are taken as premises. The half gap between the two electronic states is |w + w̄²/2| in units of F²/G, where w̄ is the complex conjugate. A Lagrange–Newton step towards a conical-intersection seam sends real w to w²/(2(1 + w)); fr is the image of w = r. The variable t = w/(w + 2) has inverse w = 2t/(1 − t). In gap_in_terms_of_t, q stands for t. In the last two theorems, q is the ratio G/K, and the search starts at a minimum of the lower surface, w₀ = q/(1 − q).
-/

open Real

namespace LagrangeNewtonSearchForAConical

/-- For positive r and p, the squared scaled half gap r²(1 + r cos 3p + r²/4) equals the square of the quadratic-coupling term r²/2 times 1 + 4 cos(3p)/r + 4/r². -/
theorem squared_half_gap_with_quadratic_coupling_factored_out (r p : ℝ) (hr : 0 < r) (hp : 0 < p) :
    r ^ 2 * (1 + r * cos (3 * p) + r ^ 2 / 4) = (r ^ 2 / 2) ^ 2 * (1 + 4 * cos (3 * p) / r + 4 / r ^ 2) := by
  field_simp
  ring

/-- For a positive real distortion w = r, one Lagrange–Newton step squares the variable t = w/(w + 2). -/
theorem newton_step_squares_t (r fr : ℝ) (hr : 0 < r) (efr : fr = r ^ 2 / (2 * (1 + r))) :
    fr / (fr + 2) = (r / (r + 2)) ^ 2 := by
  subst efr
  field_simp
  ring

/-- At the real distortion w = 2q/(1 − q), where q > 0 and q ≠ 1, the scaled gap 2(w + w²/2) equals 4q/(1 − q)². -/
theorem gap_in_terms_of_t (q : ℝ) (hq : 0 < q) (hne : 1 - q ≠ 0) (hne1 : (1 - q) ^ 2 ≠ 0) :
    2 * (2 * q / (1 - q) + (2 * q / (1 - q)) ^ 2 / 2) = 4 * q / (1 - q) ^ 2 := by
  field_simp
  ring

/-- At the start w₀ = q/(1 − q), with q = G/K, the variable t = w₀/(w₀ + 2) equals q/(2 − q). -/
theorem initial_t_at_lower_surface_minimum (q : ℝ) (hq : 0 < q) (hne : q / (1 - q) + 2 ≠ 0) (hne1 : 1 - q ≠ 0) (hne2 : 2 - q ≠ 0) :
    q / (1 - q) / (q / (1 - q) + 2) = q / (2 - q) := by
  grind

/-- The first Lagrange–Newton step from w₀ = q/(1 − q), with q = G/K, multiplies the distortion by q/2. -/
theorem first_step_distortion_ratio (q : ℝ) (hq : 0 < q) (hne : q / (1 - q) ≠ 0) (hne1 : 2 * (1 + q / (1 - q)) ≠ 0)
    (hne2 : 1 - q ≠ 0) :
    (q / (1 - q)) ^ 2 / (2 * (1 + q / (1 - q))) / (q / (1 - q)) = q / 2 := by
  field_simp
  ring

end LagrangeNewtonSearchForAConical
